import Mathlib

/-!
# Classical impact ionisation of a shallow donor

A free electron of kinetic energy En strikes a neutral shallow donor of ionisation energy Ui in a semiconductor. In the classical binary-collision model, the bound electron is replaced by a free electron of equal mass at rest, and the force of the donor ion is omitted during the collision. The two electrons repel each other with the unscreened potential energy Cc/r, where r is their distance, Cc = e²/(4πε) and ε is the static permittivity of the crystal. The donor is ionised if the energy transferred to its electron is at least Ui.

Wt is a value of the transferred energy. The cross section for a transfer of at least Wt is π·Cc²/En·(1/Wt − 1/En) for Wt ≤ En; setting Wt = Ui gives the ionisation cross section. The ratio y = Ui/En is the ionisation energy divided by the kinetic energy.
-/

open Real

namespace ClassicalImpactIonisationOfAShallow

/-- The negative derivative, with respect to Wt, of the cross section for a transfer of at least Wt is the differential cross section π·Cc²/(En·Wt²). -/
theorem differential_cross_section_from_energy_transfer (En Wt Cc : ℝ) (hEn : 0 < En) (hWt : 0 < Wt) (hCc : 0 < Cc) :
    -deriv (fun Wt ↦ π * Cc ^ 2 / En * (1 / Wt - 1 / En)) Wt = π * Cc ^ 2 / (En * Wt ^ 2) := by
  have hder : HasDerivAt (fun Wt ↦ π * Cc ^ 2 / En * (1 / Wt - 1 / En)) _ Wt :=
    (((hasDerivAt_const _ 1).fun_div (hasDerivAt_id' _) (by positivity)).sub_const (1 / En)).const_mul (π * Cc ^ 2 / En)
  rw [hder.deriv]
  ring

/-- The ionisation cross section in units of its maximum, 4y(1 − y), equals 1 − (1 − 2y)². -/
theorem reduced_cross_section_complete_square (y : ℝ) (hy : 0 < y) :
    4 * y * (1 - y) = 1 - (1 - 2 * y) ^ 2 := by
  ring

/-- The formula for the ionisation cross section at and above threshold has the derivative π·Cc²/Ui³ with respect to the kinetic energy En at En = Ui. -/
theorem ionisation_cross_section_slope_at_threshold (Ui Cc : ℝ) (hUi : 0 < Ui) (hCc : 0 < Cc) :
    deriv (fun En ↦ π * Cc ^ 2 / En * (1 / Ui - 1 / En)) Ui = π * Cc ^ 2 / Ui ^ 3 := by
  have hder : HasDerivAt (fun En ↦ π * Cc ^ 2 / En * (1 / Ui - 1 / En)) _ Ui :=
    ((hasDerivAt_const _ (π * Cc ^ 2)).fun_div (hasDerivAt_id' _) (by positivity)).fun_mul (((hasDerivAt_const _ 1).fun_div (hasDerivAt_id' _) (by positivity)).const_sub (1 / Ui))
  rw [hder.deriv]
  ring

end ClassicalImpactIonisationOfAShallow
